import Mathlib

/-!
# Kirchhoff variable for a pulse-heated solid

A rectangular laser pulse heats the flat surface of a deep solid, initially at the uniform temperature T₀. Heat enters at the surface, flows only inward and is not lost from the surface. The thermal conductivity is g/(T − Tₖ), with g a positive constant and Tₖ a fixed temperature below T₀, and the diffusivity is constant. The Kirchhoff variable is the integral of the conductivity over temperature from T₀ to T.

In `deriv_kirchhoff_variable_eq_conductivity`, s is T − Tₖ and a is T₀ − Tₖ, so the Kirchhoff variable is g ln(s/a). In `surface_kirchhoff_ratio_after_pulse`, s is instead the time since the end of the pulse divided by the pulse duration, and √(1 + s) − √s is the Kirchhoff variable at the surface divided by its value there at the end of the pulse.
-/

open Real

namespace KirchhoffVariableForAPulseHeated

/-- The derivative of the Kirchhoff variable g ln(s/a) with respect to s, the temperature measured from Tₖ, is the thermal conductivity g/s. -/
theorem deriv_kirchhoff_variable_eq_conductivity (s g a : ℝ) (hs : 0 < s) (hg : 0 < g) (ha : 0 < a) :
    deriv (fun s ↦ g * log (s / a)) s = g / s := by
  have hder : HasDerivAt (fun s ↦ g * log (s / a)) _ s :=
    (((hasDerivAt_id' _).div_const a).log (by positivity)).const_mul g
  rw [hder.deriv]
  field_simp

/-- After the pulse, the ratio of the surface Kirchhoff variable to its value at the end of the pulse, √(1 + s) − √s, equals 1/(√(1 + s) + √s). -/
theorem surface_kirchhoff_ratio_after_pulse (s : ℝ) (hs : 0 < s) :
    √(1 + s) - √s = 1 / (√(1 + s) + √s) := by
  grind

end KirchhoffVariableForAPulseHeated
